import Mathlib

/-!
# Electronic friction of a resonant level: full width versus half width

An adatom's orbital couples to a wide-band metal (noninteracting electrons, zero temperature, constant level width). For slow, small vibrations the friction per spin is η = πħε′²A(E_F)². The orbital's spectral function at the Fermi energy is A(E_F) = (Γ/2π)/(Δ²+Γ²/4), and the phase shift is δ = π/2−arctan(2Δ/Γ). Wrongly giving the quantum amplitude the probability's decay rate Γ/ħ yields A_w(E_F) = (Γ/π)/(Δ²+Γ²) and the friction η_w.

Symbols: hb is ħ; g is the full width Γ; dl is the detuning Δ = ε−E_F of the level ε at the equilibrium height; sl is its slope ε′ = dε/dx with height x, assumed positive in the theorems; y is a positive displacement from equilibrium, where the detuning is taken as dl+sl·y; w and am are the vibration's angular frequency ω and amplitude ξ; J is ∫A(E)A(E+ħω)dE from E_F−ħω to E_F.
-/

open Real

namespace ElectronicFrictionOfAResonantLevel

/-- The golden-rule power ħω(2π/ħ)(ε′ξ/2)²J divided by ω²ξ²/2, the mean frictional loss per unit friction coefficient, equals πε′²J/ω. -/
theorem friction_from_golden_rule_power (w hb sl am J : ℝ) (hw : 0 < w) (hhb : 0 < hb) (hsl : 0 < sl) (ham : 0 < am) (hJ : 0 < J) :
    hb * w * (2 * π / hb) * (sl * am / 2) ^ 2 * J / (am ^ 2 * w ^ 2 / 2) = π * sl ^ 2 * J / w := by
  field_simp

/-- For the linear detuning Δ = dl + sl·y, the derivative of the phase shift π/2 − arctan(2Δ/Γ) with respect to y is −πε′ times the Lorentzian (Γ/2π)/(Δ² + Γ²/4). -/
theorem phase_shift_derivative_eq_neg_pi_slope_spectral_function (g y sl dl : ℝ) (hg : 0 < g) (hy : 0 < y) (hsl : 0 < sl)
    (hne : (dl + sl * y) ^ 2 + g ^ 2 / 4 ≠ 0) :
    deriv (fun y ↦ π / 2 - arctan (2 * (dl + sl * y) / g)) y = (-π) * sl * (g / (2 * π)) / ((dl + sl * y) ^ 2 + g ^ 2 / 4) := by
  have hder : HasDerivAt (fun y ↦ π / 2 - arctan (2 * (dl + sl * y) / g)) _ y :=
    (((((hasDerivAt_id' _).const_mul sl).const_add dl).const_mul 2).div_const g).arctan.const_sub (π / 2)
  rw [hder.deriv]
  field_simp
  ring

/-- For the linear detuning Δ = dl + sl·y, the two expressions for the friction per spin, (ħ/π)(dδ/dy)² and (ħ/4π)ε′²Γ²/(Δ² + Γ²/4)², are equal. -/
theorem friction_from_squared_phase_shift_derivative (g y hb sl dl : ℝ) (hg : 0 < g) (hy : 0 < y) (hhb : 0 < hb) (hsl : 0 < sl)
    (hne : ((dl + sl * y) ^ 2 + g ^ 2 / 4) ^ 2 ≠ 0) :
    hb / π * (deriv (fun y ↦ π / 2 - arctan (2 * (dl + sl * y) / g)) y) ^ 2 = hb / (4 * π) * sl ^ 2 * g ^ 2 / ((dl + sl * y) ^ 2 + g ^ 2 / 4) ^ 2 := by
  have hder : HasDerivAt (fun y ↦ π / 2 - arctan (2 * (dl + sl * y) / g)) _ y :=
    (((((hasDerivAt_id' _).const_mul sl).const_add dl).const_mul 2).div_const g).arctan.const_sub (π / 2)
  rw [hder.deriv]
  field_simp
  ring

/-- Replacing Γ by 2Γ in the correct friction expression (1/4π)Γ²/(Δ² + Γ²/4)² gives the wrong one, (1/π)Γ²/(Δ² + Γ²)². The common factor ħε′² is omitted from both. -/
theorem doubled_width_gives_wrong_friction (g dl : ℝ) (hg : 0 < g) (hne : (dl ^ 2 + (2 * g) ^ 2 / 4) ^ 2 ≠ 0)
    (hne1 : (dl ^ 2 + g ^ 2) ^ 2 ≠ 0) :
    1 / (4 * π) * (2 * g) ^ 2 / (dl ^ 2 + (2 * g) ^ 2 / 4) ^ 2 = 1 / π * g ^ 2 / (dl ^ 2 + g ^ 2) ^ 2 := by
  ring

/-- The squared ratio of the wrong to the correct spectral function at the Fermi energy, which is the friction ratio η_w/η, equals [2 − 3Γ²/(2Δ² + 2Γ²)]². -/
theorem wrong_to_correct_friction_ratio (g dl : ℝ) (hg : 0 < g) (hne : g / (2 * π) / (dl ^ 2 + g ^ 2 / 4) ≠ 0)
    (hne1 : dl ^ 2 + g ^ 2 ≠ 0) (hne2 : dl ^ 2 + g ^ 2 / 4 ≠ 0)
    (hne3 : 2 * dl ^ 2 + 2 * g ^ 2 ≠ 0) :
    (g / π / (dl ^ 2 + g ^ 2) / (g / (2 * π) / (dl ^ 2 + g ^ 2 / 4))) ^ 2 = (2 - 3 * g ^ 2 / (2 * dl ^ 2 + 2 * g ^ 2)) ^ 2 := by
  field_simp
  ring

/-- At resonance, Δ = 0, the expression [2 − 3Γ²/(2Δ² + 2Γ²)]² for the ratio of wrong to correct friction equals 1/4. -/
theorem friction_ratio_at_resonance_eq_one_quarter (g : ℝ) (hg : 0 < g) (hne : 2 * 0 ^ 2 + 2 * g ^ 2 ≠ 0) :
    (2 - 3 * g ^ 2 / (2 * 0 ^ 2 + 2 * g ^ 2)) ^ 2 = 1 / 4 := by
  field_simp
  ring

end ElectronicFrictionOfAResonantLevel
